import Mathlib

/-!
# Line impedance and square-law voltage drops for a source follower driving a column line

A pixel source follower, biased at current I_b with transconductance g_m there, drives through a select resistance R_s a uniform RC line (total resistance R_l, capacitance C_l) ending in a load capacitance C_L. Voltages and currents are departures from the steady state.

For Laplace variable s > 0, th = √(s·R_l·C_l), la = C_L/C_l, and x is the distance from the load divided by the line length, so the pixel is at x = 1. The transformed voltage is proportional to f(x) = cosh(th·x) + la·th·sinh(th·x), and f(1)/f′(1) is the line's impedance seen from the pixel, divided by R_l.

The follower obeys a square law with overdrive V_ov = 2I_b/g_m. Here p is the additional gate–source voltage u divided by V_ov, and sg = g_m·R_s. The additional current is i₀ = I_b·((1 + p)² − 1), so i₀/(g_m·V_ov) = ((1 + p)² − 1)/2.
-/

open Real

namespace LineImpedanceAndSquareLawVoltage

/-- For positive th and la, and f′(1) ≠ 0, the ratio f(1)/f′(1), the line's impedance seen from the pixel in units of R_l, equals (1 + la·th·tanh th)/(th·(la·th + tanh th)). -/
theorem line_input_impedance_closed_form (th la : ℝ) (hth : 0 < th) (hla : 0 < la)
    (hne : deriv (fun x ↦ cosh (th * x) + la * th * sinh (th * x)) 1 ≠ 0) :
    (cosh (th * 1) + la * th * sinh (th * 1)) / deriv (fun x ↦ cosh (th * x) + la * th * sinh (th * x)) 1 = (1 + la * th * tanh th) / (th * (la * th + tanh th)) := by
  have hder : HasDerivAt (fun x ↦ cosh (th * x) + la * th * sinh (th * x)) _ 1 :=
    ((hasDerivAt_id' _).const_mul th).cosh.fun_add (((hasDerivAt_id' _).const_mul th).sinh.const_mul (la * th))
  rw [hder.deriv]
  simp only [Real.sinh_eq, Real.cosh_eq, Real.tanh_eq_sinh_div_cosh]
  field_simp
  ring

/-- For positive sg and p, the voltage drop u + R_s·i₀ across the square-law follower and the select resistance, in units of V_ov, equals p·(1 + sg + sg·p/2). -/
theorem square_law_drop_across_follower_and_switch (sg p : ℝ) (hsg : 0 < sg) (hp : 0 < p) :
    p + sg * ((1 + p) ^ 2 - 1) / 2 = p * (1 + sg + sg * p / 2) := by
  ring

/-- For positive p, the additional gate–source voltage u minus its constant-transconductance value i₀/g_m, in units of V_ov, equals −p²/2. -/
theorem square_law_departure_from_constant_transconductance (p : ℝ) (hp : 0 < p) :
    p - ((1 + p) ^ 2 - 1) / 2 = (-p ^ 2) / 2 := by
  ring

end LineImpedanceAndSquareLawVoltage
